import Mathlib

/-!
# Supply voltage and energy of a subthreshold inverter chain

A chain of CMOS inverters runs at a supply voltage V below threshold. The transistor current grows exponentially with gate voltage, by a factor e for each voltage step s, and does not depend on drain voltage. The period is a fixed number of stage delays. The energy per operation is then modelled as E = C V² + K V² exp(−V/s), with switching as the first term and leakage as the second; C and K are positive and independent of V.

In the theorems, u = V/s is the scaled supply voltage and r = K/C is the ratio of the leakage coefficient to the switching coefficient. The scaled energy is E/(C s²) = u² (1 + r exp(−u)). For u > 0, its derivative with respect to u vanishes exactly when (u − 2) exp(−u) = 2/r.
-/

open Real

namespace SupplyVoltageAndEnergyOfA

/-- The derivative of the scaled energy u² (1 + r exp(−u)) with respect to the scaled supply voltage u is u (2 − r (u − 2) exp(−u)), for positive r and u. -/
theorem deriv_scaled_energy (r u : ℝ) (hr : 0 < r) (hu : 0 < u) :
    deriv (fun u ↦ u ^ 2 * (1 + r * exp (-u))) u = u * (2 - r * (u - 2) * exp (-u)) := by
  have hder : HasDerivAt (fun u ↦ u ^ 2 * (1 + r * exp (-u))) _ u :=
    ((hasDerivAt_id' _).fun_pow 2).fun_mul (((hasDerivAt_id' _).fun_neg.exp.const_mul r).const_add 1)
  rw [hder.deriv]
  ring

/-- The left-hand side of the stationarity condition, (u − 2) exp(−u), has the derivative (3 − u) exp(−u) with respect to u, for positive u. -/
theorem deriv_stationarity_function (u : ℝ) (hu : 0 < u) :
    deriv (fun u ↦ (u - 2) * exp (-u)) u = (3 - u) * exp (-u) := by
  have hder : HasDerivAt (fun u ↦ (u - 2) * exp (-u)) _ u :=
    ((hasDerivAt_id' _).sub_const 2).fun_mul (hasDerivAt_id' _).fun_neg.exp
  rw [hder.deriv]
  ring

/-- The expression 2 exp(u)/(u − 2), which for u > 2 is the ratio r that makes the scaled energy stationary at u, has the derivative 2 exp(u) (u − 3)/(u − 2)² with respect to u. The formula for the derivative holds for every positive u other than 2. -/
theorem deriv_coefficient_ratio_for_stationary_energy (u : ℝ) (hu : 0 < u) (hne : u - 2 ≠ 0) (hne1 : (u - 2) ^ 2 ≠ 0) :
    deriv (fun u ↦ 2 * exp u / (u - 2)) u = 2 * exp u * (u - 3) / (u - 2) ^ 2 := by
  have hder : HasDerivAt (fun u ↦ 2 * exp u / (u - 2)) _ u :=
    ((hasDerivAt_id' _).exp.const_mul 2).fun_div ((hasDerivAt_id' _).sub_const 2) hne
  rw [hder.deriv]
  ring

end SupplyVoltageAndEnergyOfA
